import Mathlib

/-!
# Discontinuous ferroelectric transition and axial force balance in a wire

A ferroelectric crystal has a uniform polarisation P along a cube axis. Under a fixed uniform load, its energy per volume relative to the unpolarised state is α P² − b P⁴ + g P⁶, with b and g positive. The transition is discontinuous; al0 = b²/(4g) is the value of α at the transition, and p0 = √(b/(2g)) is the polarisation of the polarised state there.

A long wire of radius r is polarised along its axis. Its lateral surface carries the constant isotropic surface stress m, a force per length. An external tensile traction tau, a force per undeformed area, acts on the end faces, which have no surface stress of their own. The axial stress inside the wire is sc = tau − 2m/r, with tension positive.
-/

open Real

namespace DiscontinuousFerroelectricTransitionAndAxialForce

/-- At α = al0, the state with polarisation p0 has the same energy per volume as the unpolarised state. -/
theorem polarised_and_unpolarised_energies_equal_at_transition (b g al0 p0 : ℝ) (hb : 0 < b) (hg : 0 < g) (eal0 : al0 = b ^ 2 / (4 * g))
    (ep0 : p0 = √(b / (2 * g))) :
    al0 * p0 ^ 2 + g * p0 ^ 6 = b * p0 ^ 4 := by
  subst ep0 eal0
  grind

/-- At α = al0, the derivative of the energy per volume with respect to P is zero at P = p0. -/
theorem energy_stationary_at_transition_polarisation (b g al0 p0 : ℝ) (hb : 0 < b) (hg : 0 < g) (eal0 : al0 = b ^ 2 / (4 * g))
    (ep0 : p0 = √(b / (2 * g))) :
    2 * al0 * p0 + 6 * g * p0 ^ 5 = 4 * b * p0 ^ 3 := by
  subst ep0 eal0
  grind

/-- On a cross-section of the wire, the axial force of the interior and the axial force of the lateral surface add up to the external force on an end face. -/
theorem axial_force_balance_on_wire_cross_section (r m tau sc : ℝ) (hr : 0 < r) (hm : 0 < m) (esc : sc = tau - 2 * m / r) :
    π * r ^ 2 * sc + 2 * π * r * m = π * r ^ 2 * tau := by
  subst esc
  field_simp
  ring

end DiscontinuousFerroelectricTransitionAndAxialForce
